import Mathlib

/-!
# Caustic of the cusp and scaling exponents of the cuspoid integrals

The cuspoid integral U = ∫ exp(ikφ(t)) dt has phase φ(t) = tᴺ + Σ xⱼtʲ, j = 1, …, N−2, with k > 0 and real controls xⱼ. In the theorems, Nn is the degree N, taken as real. Rays are real roots of φ′; on the caustic, φ″ also vanishes at a ray. For the cusp, φ = t⁴ + xt² + yt, this gives x = −6t² and y = 8t³, where t is the position of the merging rays.

U obeys φ′(D)U = 0 with D = (ik)⁻¹∂/∂x₁. Rescaling x₁ = k^(−σ₁)X₁, with fringe exponent σ₁, gives the highest derivative the factor k^((N−1)(σ₁−1)) and the term x₁ the factor k^(−σ₁). On the negative x₁ axis the ray amplitude varies as k^(−1/2)|x₁|^(−(N−2)/(2(N−1))). Following it inward to the fringe scale k^(−σ₁) gives the gain k^β over an ordinary ray.
-/

open Real

namespace CausticOfTheCuspAndScaling

/-- For t > 0, the point x = −6t², y = 8t³ of the cusp caustic satisfies 8x³ = −27y². -/
theorem cusp_caustic_parametrization_satisfies_semicubical_equation (t : ℝ) (ht : 0 < t) :
    8 * ((-6) * t ^ 2) ^ 3 = (-27) * (8 * t ^ 3) ^ 2 := by
  ring

/-- For N > 0, the fringe exponent σ₁ = 1 − 1/N satisfies (N−1)(σ₁−1) = −σ₁, the condition that the highest derivative and the term x₁ carry the same power of k. -/
theorem fringe_exponent_satisfies_balance_condition (Nn : ℝ) (hNn : 0 < Nn) :
    (Nn - 1) * (1 - 1 / Nn - 1) = -(1 - 1 / Nn) := by
  field_simp
  ring

/-- For N > 0 and N ≠ 1, the fringe exponent (N−1)/N times the decay exponent (N−2)/(2(N−1)) of the ray amplitude equals 1/2 − 1/N, the gain exponent β. -/
theorem fringe_exponent_times_ray_decay_exponent_eq_gain_exponent (Nn : ℝ) (hNn : 0 < Nn) (hne : 2 * (Nn - 1) ≠ 0) :
    (Nn - 1) / Nn * (Nn - 2) / (2 * (Nn - 1)) = 1 / 2 - 1 / Nn := by
  grind

end CausticOfTheCuspAndScaling
